import Mathlib

/-!
# Sensitivity of the inferred spin polarisation to two non-local spin signals

Two non-local spin devices have the same n-type Si channel, of resistivity ρ and cross-section A, and differ in the separation of their Fe/MgO injector and detector, y1 and y2. Their zero-field spin signals are x1 and x2: the detector voltage per injected current for parallel magnetisations minus that for antiparallel ones. All contacts have the same tunnel spin polarisation P and do not drain the spin accumulation. In linear response, the signal at separation L is (P²ρλ/A)·exp(−L/λ), where λ is the spin diffusion length. The logarithm of the signal ratio is rs = ln(x1/x2), so that λ = (y2 − y1)/rs. Psq is the squared polarisation multiplied by ρ/A, P²ρ/A, expressed through the two signals and separations.
-/

open Real

namespace SensitivityOfTheInferredSpinPolarisation

/-- The logarithmic derivative of P²ρ/A with respect to the signal x1, with the other signal and both separations held fixed, is 1/rs + y2/(y2 − y1). -/
theorem log_deriv_scaled_polarisation_sq_wrt_first_signal (x1 x2 y1 y2 rs Psq : ℝ) (hx1 : 0 < x1) (hx2 : 0 < x2) (hy1 : 0 < y1) (hy2 : 0 < y2)
    (hne : y2 - y1 ≠ 0) (hne1 : Psq ≠ 0) (hne2 : rs ≠ 0) (ers : rs = log (x1 / x2))
    (ePsq : Psq = rs * x1 / (y2 - y1) * exp (y1 * rs / (y2 - y1))) :
    x1 * deriv (fun x1 ↦ log (x1 / x2) * x1 / (y2 - y1) * exp (y1 * log (x1 / x2) / (y2 - y1))) x1 / Psq = 1 / rs + y2 / (y2 - y1) := by
  subst ePsq ers
  have hder : HasDerivAt (fun x1 ↦ log (x1 / x2) * x1 / (y2 - y1) * exp (y1 * log (x1 / x2) / (y2 - y1))) _ x1 :=
    (((((hasDerivAt_id' _).div_const x2).log (by positivity)).fun_mul (hasDerivAt_id' _)).div_const (y2 - y1)).fun_mul (((((hasDerivAt_id' _).div_const x2).log (by positivity)).const_mul y1).div_const (y2 - y1)).exp
  rw [hder.deriv]
  field_simp
  ring

/-- The logarithmic derivative of P²ρ/A with respect to the signal x2, with the other signal and both separations held fixed, is −(1/rs + y1/(y2 − y1)). -/
theorem log_deriv_scaled_polarisation_sq_wrt_second_signal (x1 x2 y1 y2 rs Psq : ℝ) (hx1 : 0 < x1) (hx2 : 0 < x2) (hy1 : 0 < y1) (hy2 : 0 < y2)
    (hne : y2 - y1 ≠ 0) (hne1 : Psq ≠ 0) (hne2 : rs ≠ 0) (ers : rs = log (x1 / x2))
    (ePsq : Psq = rs * x1 / (y2 - y1) * exp (y1 * rs / (y2 - y1))) :
    x2 * deriv (fun x2 ↦ log (x1 / x2) * x1 / (y2 - y1) * exp (y1 * log (x1 / x2) / (y2 - y1))) x2 / Psq = -(1 / rs + y1 / (y2 - y1)) := by
  subst ePsq ers
  have hder : HasDerivAt (fun x2 ↦ log (x1 / x2) * x1 / (y2 - y1) * exp (y1 * log (x1 / x2) / (y2 - y1))) _ x2 :=
    (((((hasDerivAt_const _ x1).fun_div (hasDerivAt_id' _) (by positivity)).log (by positivity)).mul_const x1).div_const (y2 - y1)).fun_mul (((((hasDerivAt_const _ x1).fun_div (hasDerivAt_id' _) (by positivity)).log (by positivity)).const_mul y1).div_const (y2 - y1)).exp
  rw [hder.deriv]
  field_simp
  ring

end SensitivityOfTheInferredSpinPolarisation
